import Mathlib

/-!
# Ambipolar flux and core size in an electronegative plasma slab

A steady, quasineutral plasma slab between absorbing walls has a core with negative ions and uniform electron density, and halos without negative ions. Electrons follow a Boltzmann relation, the density vanishes at the walls, and the mean net ionisation frequency ν per electron is the same in core and halo.

x is the distance from the midplane, L the half-width of the slab and l that of the core. In the halo, nn is the plasma density at x, n0 the amplitude of its sine profile, and m1 the positive-ion mobility. T1 and T2 are the electron and positive-ion temperatures as voltages, k_B·T/e. With D_a = m1·(T1 + T2), b is √(ν/D_a). Further, th = b·(L − l), sp = l/L and yp = b·L.
-/

open Real

namespace AmbipolarFluxAndCoreSizeIn

/-- For the sine density profile of the halo, the drift of positive ions in the Boltzmann field of the electrons and their own diffusion add up to a single diffusive flux. Its coefficient is the ion mobility times the sum of the two temperatures in volts. -/
theorem drift_plus_diffusion_eq_ambipolar_flux (x L b n0 m1 T1 T2 nn : ℝ) (hx : 0 < x) (hL : 0 < L) (hb : 0 < b) (hn0 : 0 < n0)
    (hm1 : 0 < m1) (hT1 : 0 < T1) (hT2 : 0 < T2) (hne : nn ≠ 0)
    (enn : nn = n0 * sin (b * (L - x))) :
    m1 * nn * ((-T1) * deriv (fun x ↦ n0 * sin (b * (L - x))) x / nn) - m1 * T2 * deriv (fun x ↦ n0 * sin (b * (L - x))) x = (-m1) * (T1 + T2) * deriv (fun x ↦ n0 * sin (b * (L - x))) x := by
  subst enn
  have hder : HasDerivAt (fun x ↦ n0 * sin (b * (L - x))) _ x :=
    (((hasDerivAt_id' _).const_sub L).const_mul b).sin.const_mul n0
  rw [hder.deriv]
  grind

/-- The core fraction l/L = 1/(1 + th·tan th) and the eigenvalue b·L = th + cot th together satisfy the flux-matching condition cot(b·(L − l)) = b·l. -/
theorem parametric_pair_satisfies_flux_matching (th sp yp : ℝ) (hth : 0 < th) (hne : 1 + th * tan th ≠ 0) (hne1 : tan th ≠ 0)
    (hne2 : tan (yp * (1 - sp)) ≠ 0) (esp : sp = 1 / (1 + th * tan th))
    (eyp : yp = th + 1 / tan th) :
    1 / tan (yp * (1 - sp)) = yp * sp := by
  subst eyp esp
  grind

end AmbipolarFluxAndCoreSizeIn
